import Mathlib

/-!
# Limiting current in a lithium symmetric cell

Lithium plates at x=0 (cathode) and x=Ls exchange cations and block anions across an ideal, fully dissociated, electroneutral, unstirred binary electrolyte. Cations and anions have, respectively, charge numbers zs and −ys, uniform diffusivities Dps and Dms, and Nernst–Planck fluxes Ncat and Nan along x. Fs is Faraday's constant, Js the current density toward the cathode, cs the local cation concentration c, cmean its mean, gs = dc/dx, and wfield = dψ/dx, with ψ the electric potential in units of RT/Fs.

With Ssum = zs·Dps + ys·Dms, the salt diffusivity is Ds = (zs+ys)·Dps·Dms/Ssum and the cation transference number is ts = zs·Dps/Ssum. The steady profile is taken as c(x) = cmean + (1−ts)·Js·(x−Ls/2)/(zs·Fs·Ds); slope is its x-derivative. The limiting current density, at which salt runs out at the cathode, is Jl = 2·zs·Fs·Ds·cmean/(Ls·(1−ts)).
-/

open Real

namespace LimitingCurrentInALithiumSymmetric

/-- With the potential gradient wfield = (Js/(zs·Fs) − (Dps − Dms)·gs)/(Ssum·cs), the Nernst–Planck fluxes carry the current density Fs·(zs·Ncat − ys·Nan) = −Js along x. -/
theorem potential_gradient_gives_imposed_current (cs gs Js Fs Dps Dms zs ys Ssum wfield Nan Ncat : ℝ) (hcs : 0 < cs) (hgs : 0 < gs)
    (hJs : 0 < Js) (hFs : 0 < Fs) (hDps : 0 < Dps) (hDms : 0 < Dms) (hzs : 0 < zs)
    (hys : 0 < ys) (eSsum : Ssum = zs * Dps + ys * Dms)
    (ewfield : wfield = (Js / (zs * Fs) - (Dps - Dms) * gs) / (Ssum * cs))
    (eNan : Nan = (-Dms) * (zs / ys) * (gs - ys * cs * wfield))
    (eNcat : Ncat = (-Dps) * (gs + zs * cs * wfield)) :
    Fs * (zs * Ncat - ys * Nan) = -Js := by
  subst eNcat eNan ewfield eSsum
  field_simp
  ring

/-- With the potential gradient that gives the current density Js toward the cathode, the cation flux is the sum of a salt diffusion term −Ds·gs and a transference term −ts·Js/(zs·Fs). -/
theorem cation_flux_as_salt_diffusion_plus_transference (cs gs Js Fs Dps Dms zs ys Ssum Ds wfield Ncat ts : ℝ) (hcs : 0 < cs) (hgs : 0 < gs)
    (hJs : 0 < Js) (hFs : 0 < Fs) (hDps : 0 < Dps) (hDms : 0 < Dms) (hzs : 0 < zs)
    (hys : 0 < ys) (eSsum : Ssum = zs * Dps + ys * Dms)
    (eDs : Ds = (zs + ys) * Dps * Dms / Ssum)
    (ewfield : wfield = (Js / (zs * Fs) - (Dps - Dms) * gs) / (Ssum * cs))
    (eNcat : Ncat = (-Dps) * (gs + zs * cs * wfield)) (ets : ts = zs * Dps / Ssum) :
    Ncat = (-Ds) * gs - ts * Js / (zs * Fs) := by
  subst ets eNcat ewfield eDs eSsum
  field_simp
  ring

/-- For the concentration gradient of the steady profile and the potential gradient that gives the current density Js, cs·dψ/dx = slope/ys. This is the condition for zero anion flux. -/
theorem steady_profile_satisfies_zero_anion_flux_condition (x Ls cs Js Fs Dps Dms zs ys cmean slope : ℝ) (hx : 0 < x) (hLs : 0 < Ls) (hcs : 0 < cs)
    (hJs : 0 < Js) (hFs : 0 < Fs) (hDps : 0 < Dps) (hDms : 0 < Dms) (hzs : 0 < zs)
    (hys : 0 < ys) (hcmean : 0 < cmean)
    (eslope : slope = deriv (fun x ↦ cmean + (1 - zs * Dps / (zs * Dps + ys * Dms)) * Js * (x - Ls / 2) / (zs * Fs * ((zs + ys) * Dps * Dms / (zs * Dps + ys * Dms)))) x) :
    cs * ((Js / (zs * Fs) - (Dps - Dms) * slope) / ((zs * Dps + ys * Dms) * cs)) = slope / ys := by
  subst eslope
  have hder : HasDerivAt (fun x ↦ cmean + (1 - zs * Dps / (zs * Dps + ys * Dms)) * Js * (x - Ls / 2) / (zs * Fs * ((zs + ys) * Dps * Dms / (zs * Dps + ys * Dms)))) _ x :=
    ((((hasDerivAt_id' _).sub_const (Ls / 2)).const_mul ((1 - zs * Dps / (zs * Dps + ys * Dms)) * Js)).div_const (zs * Fs * ((zs + ys) * Dps * Dms / (zs * Dps + ys * Dms)))).const_add cmean
  rw [hder.deriv]
  field_simp
  ring

/-- For the concentration gradient of the steady profile and the potential gradient that gives the current density Js, the Nernst–Planck cation flux equals −Js/(zs·Fs). -/
theorem cations_carry_whole_current_in_steady_profile (x Ls cs Js Fs Dps Dms zs ys cmean slope : ℝ) (hx : 0 < x) (hLs : 0 < Ls) (hcs : 0 < cs)
    (hJs : 0 < Js) (hFs : 0 < Fs) (hDps : 0 < Dps) (hDms : 0 < Dms) (hzs : 0 < zs)
    (hys : 0 < ys) (hcmean : 0 < cmean)
    (eslope : slope = deriv (fun x ↦ cmean + (1 - zs * Dps / (zs * Dps + ys * Dms)) * Js * (x - Ls / 2) / (zs * Fs * ((zs + ys) * Dps * Dms / (zs * Dps + ys * Dms)))) x) :
    (-Dps) * (slope + zs * cs * ((Js / (zs * Fs) - (Dps - Dms) * slope) / ((zs * Dps + ys * Dms) * cs))) = (-Js) / (zs * Fs) := by
  subst eslope
  have hder : HasDerivAt (fun x ↦ cmean + (1 - zs * Dps / (zs * Dps + ys * Dms)) * Js * (x - Ls / 2) / (zs * Fs * ((zs + ys) * Dps * Dms / (zs * Dps + ys * Dms)))) _ x :=
    ((((hasDerivAt_id' _).sub_const (Ls / 2)).const_mul ((1 - zs * Dps / (zs * Dps + ys * Dms)) * Js)).div_const (zs * Fs * ((zs + ys) * Dps * Dms / (zs * Dps + ys * Dms)))).const_add cmean
  rw [hder.deriv]
  field_simp
  ring

/-- At the cathode, x = 0, the steady profile has the cation concentration cmean·(1 − Js/Jl). -/
theorem cathode_concentration_in_terms_of_limiting_current (Ls Js Fs Dps Dms zs ys cmean Ssum Ds ts Jl : ℝ) (hLs : 0 < Ls) (hJs : 0 < Js)
    (hFs : 0 < Fs) (hDps : 0 < Dps) (hDms : 0 < Dms) (hzs : 0 < zs) (hys : 0 < ys)
    (hcmean : 0 < cmean) (hne : Ls * (1 - ts) ≠ 0) (hne1 : Jl ≠ 0)
    (eSsum : Ssum = zs * Dps + ys * Dms) (eDs : Ds = (zs + ys) * Dps * Dms / Ssum)
    (ets : ts = zs * Dps / Ssum) (eJl : Jl = 2 * zs * Fs * Ds * cmean / (Ls * (1 - ts))) :
    cmean + (1 - zs * Dps / (zs * Dps + ys * Dms)) * Js * (0 - Ls / 2) / (zs * Fs * ((zs + ys) * Dps * Dms / (zs * Dps + ys * Dms))) = cmean * (1 - Js / Jl) := by
  subst eJl ets eDs eSsum
  field_simp
  ring

/-- The salt diffusivity divided by the anion transference number 1 − ts equals (1 + zs/ys)·Dps. -/
theorem salt_diffusivity_over_anion_transference_number (Dps Dms zs ys Ssum Ds ts : ℝ) (hDps : 0 < Dps) (hDms : 0 < Dms) (hzs : 0 < zs)
    (hys : 0 < ys) (hne : 1 - ts ≠ 0) (eSsum : Ssum = zs * Dps + ys * Dms)
    (eDs : Ds = (zs + ys) * Dps * Dms / Ssum) (ets : ts = zs * Dps / Ssum) :
    Ds / (1 - ts) = (1 + zs / ys) * Dps := by
  subst ets eDs eSsum
  field_simp
  ring

/-- The limiting current density equals 2·zs·Fs·(1 + zs/ys)·Dps·cmean/Ls, an expression that does not contain the anion diffusivity. -/
theorem limiting_current_in_terms_of_cation_diffusivity (Ls Fs Dps Dms zs ys cmean Ssum Ds ts Jl : ℝ) (hLs : 0 < Ls) (hFs : 0 < Fs)
    (hDps : 0 < Dps) (hDms : 0 < Dms) (hzs : 0 < zs) (hys : 0 < ys) (hcmean : 0 < cmean)
    (hne : Ls * (1 - ts) ≠ 0) (eSsum : Ssum = zs * Dps + ys * Dms)
    (eDs : Ds = (zs + ys) * Dps * Dms / Ssum) (ets : ts = zs * Dps / Ssum)
    (eJl : Jl = 2 * zs * Fs * Ds * cmean / (Ls * (1 - ts))) :
    Jl = 2 * zs * Fs * (1 + zs / ys) * Dps * cmean / Ls := by
  subst eJl ets eDs eSsum
  field_simp
  ring

/-- Replacing the anion diffusivity Dms by Dms/4 in both the salt diffusivity and the transference number leaves the limiting current density unchanged. -/
theorem limiting_current_unchanged_by_quartering_anion_diffusivity (Ls Fs Dps Dms zs ys cmean Ssum Ds ts Jl : ℝ) (hLs : 0 < Ls) (hFs : 0 < Fs)
    (hDps : 0 < Dps) (hDms : 0 < Dms) (hzs : 0 < zs) (hys : 0 < ys) (hcmean : 0 < cmean)
    (hne : Ls * (1 - ts) ≠ 0) (hne1 : Ls * (1 - zs * Dps / (zs * Dps + ys * (Dms / 4))) ≠ 0)
    (eSsum : Ssum = zs * Dps + ys * Dms) (eDs : Ds = (zs + ys) * Dps * Dms / Ssum)
    (ets : ts = zs * Dps / Ssum) (eJl : Jl = 2 * zs * Fs * Ds * cmean / (Ls * (1 - ts))) :
    2 * zs * Fs * ((zs + ys) * Dps * (Dms / 4) / (zs * Dps + ys * (Dms / 4))) * cmean / (Ls * (1 - zs * Dps / (zs * Dps + ys * (Dms / 4)))) = Jl := by
  subst eJl ets eDs eSsum
  field_simp
  ring

end LimitingCurrentInALithiumSymmetric
